import Mathlib

/-!
# Density mixing in Thomas–Fermi jellium: linear mixing, the Newton step and the Kerker preconditioner

Jellium of density n is treated in Hartree atomic units, with Hartree interaction and Thomas–Fermi response. kf is the Fermi wave number, with n = kf³/(3π²) and Fermi energy E_F = kf²/2; k is the Thomas–Fermi wave number. In the self-consistent field cycle, an input density error of wave number q gives, to first order, a residual (output minus input density) of −ε times that error, where ε = 1 + k²/q² is the dielectric function. Linear mixing adds α times the residual, multiplying the error by 1 − αε; kap is the condition number ε_max/ε_min over the allowed q. The Newton step adds the residual divided by ε. The Kerker preconditioner is q²/(q² + kk²), with screening parameter kk. An input error a·cos(qx) creates the potential u·E_F·cos(qx), with u = (2/3)(k²/q²)(a/n), and a second-order residual (3/16)·n·u²·cos(2qx).
-/

open Real

namespace DensityMixingInThomasFermiJellium

/-- With n = kf³/(3π²) and E_F = kf²/2, the two expressions 3n/(2E_F) and kf/π² for the density of states per volume at the Fermi energy are equal. -/
theorem density_of_states_forms_agree (kf : ℝ) (hkf : 0 < kf) :
    3 * (kf ^ 3 / (3 * π ^ 2)) / (2 * (kf ^ 2 / 2)) = kf / π ^ 2 := by
  field_simp

/-- For the mixing parameter α = 2/(ε_min + ε_max), the error factor 1 − α·ε_min, written as 1 − 2/(1 + kap), equals (kap − 1)/(kap + 1). -/
theorem linear_mixing_factor_at_smallest_epsilon (kap : ℝ) (hkap : 0 < kap) :
    1 - 2 / (1 + kap) = (kap - 1) / (kap + 1) := by
  field_simp
  ring

/-- For the mixing parameter α = 2/(ε_min + ε_max), the negated error factor α·ε_max − 1, written as 2·kap/(1 + kap) − 1, equals (kap − 1)/(kap + 1). -/
theorem negated_linear_mixing_factor_at_largest_epsilon (kap : ℝ) (hkap : 0 < kap) :
    2 * kap / (1 + kap) - 1 = (kap - 1) / (kap + 1) := by
  field_simp
  ring

/-- The Coulomb kernel 4π/q² divided by the dielectric function, which is the change of the Hartree potential per unit residual in a Newton step, equals 4π/(q² + k²). -/
theorem coulomb_kernel_over_epsilon_is_screened_kernel (k q : ℝ) (hk : 0 < k) (hq : 0 < q) :
    4 * π / q ^ 2 / (1 + k ^ 2 / q ^ 2) = 4 * π / (q ^ 2 + k ^ 2) := by
  field_simp

/-- The product of the Kerker preconditioner and the Thomas–Fermi dielectric function equals 1 + (k² − kk²)/(q² + kk²). -/
theorem kerker_preconditioner_times_epsilon (k q kk : ℝ) (hk : 0 < k) (hq : 0 < q) (hkk : 0 < kk) :
    q ^ 2 / (q ^ 2 + kk ^ 2) * (1 + k ^ 2 / q ^ 2) = 1 + (k ^ 2 - kk ^ 2) / (q ^ 2 + kk ^ 2) := by
  field_simp
  ring

/-- With s = k²/kk², the ratio (s − 1)/(s + 1), whose modulus serves as the bound on the contraction factor of Kerker mixing with α = 2/(1 + s), equals (k² − kk²)/(k² + kk²). -/
theorem kerker_signed_contraction_ratio (k kk : ℝ) (hk : 0 < k) (hkk : 0 < kk) :
    (k ^ 2 / kk ^ 2 - 1) / (k ^ 2 / kk ^ 2 + 1) = (k ^ 2 - kk ^ 2) / (k ^ 2 + kk ^ 2) := by
  field_simp

/-- The second-harmonic residual amplitude (3/16)·n·u², multiplied by the Newton weight 4q²/(4q² + k²) at wave number 2q, equals k⁴a²/[3n·q²·(4q² + k²)]. -/
theorem second_harmonic_amplitude_after_newton_step (k q a n : ℝ) (hk : 0 < k) (hq : 0 < q) (ha : 0 < a) (hn : 0 < n) :
    3 / 16 * n * (2 / 3 * k ^ 2 / q ^ 2 * a / n) ^ 2 * 4 * q ^ 2 / (4 * q ^ 2 + k ^ 2) = k ^ 4 * a ^ 2 / (3 * n * q ^ 2 * (4 * q ^ 2 + k ^ 2)) := by
  field_simp
  ring

end DensityMixingInThomasFermiJellium
